import Mathlib

/-!
# Switching resistance and discharge of a saturated transistor

An inverter's nMOS transistor discharges a constant capacitance C from the supply V_DD to V_DD/2. It stays saturated, carrying I = I_DSAT(1 + λV) at output voltage V, with λ the channel-length modulation coefficient. Its switching resistance, V/I averaged over this voltage swing, is R₀ times the mean of u/(1 + xu), where R₀ = V_DD/I_DSAT, u = V/V_DD and x = λV_DD. For the discharge C dV/dt = −I, tau = t/(R₀C) is the scaled time and utime is V/V_DD at that time.

The assumed current model is I_DSAT = kV_m(V_DD − V_T − V_m/2), with gain factor k, threshold V_T, velocity-saturation voltage V_s and V_m = min(V_DD − V_T, V_s). In the theorems, a is V_T, b is V_s, v is V_DD, and w is the overdrive V_DD − V_T.
-/

open Real

namespace SwitchingResistanceAndDischargeOfA

/-- For positive x and u, the scaled resistance u/(1 + xu) equals (1 − 1/(1 + xu))/x. -/
theorem resistance_integrand_partial_fractions (x u : ℝ) (hx : 0 < x) (hu : 0 < u) :
    u / (1 + x * u) = (1 - 1 / (1 + x * u)) / x := by
  field_simp
  ring

/-- For positive x and u, the scaled resistance u/(1 + xu) is exactly its first-order expansion in x, u − xu², plus the remainder x²u³/(1 + xu). -/
theorem resistance_integrand_first_order_with_remainder (x u : ℝ) (hx : 0 < x) (hu : 0 < u) :
    u / (1 + x * u) = u - x * u ^ 2 + x ^ 2 * u ^ 3 / (1 + x * u) := by
  field_simp
  ring

/-- For positive x and tau, the scaled output voltage utime = ((1 + x)·exp(−x·tau) − 1)/x satisfies the scaled discharge equation d(utime)/d(tau) = −(1 + x·utime). -/
theorem exponential_voltage_solves_discharge_equation (x tau utime : ℝ) (hx : 0 < x) (htau : 0 < tau)
    (eutime : utime = ((1 + x) * exp ((-x) * tau) - 1) / x) :
    deriv (fun tau ↦ ((1 + x) * exp ((-x) * tau) - 1) / x) tau = -(1 + x * utime) := by
  subst eutime
  have hder : HasDerivAt (fun tau ↦ ((1 + x) * exp ((-x) * tau) - 1) / x) _ tau :=
    ((((hasDerivAt_id' _).const_mul (-x)).exp.const_mul (1 + x)).sub_const 1).div_const x
  rw [hder.deriv]
  field_simp
  ring

/-- On the branch where V_m is the overdrive w, the model's expression for kR₀ = kV_DD/I_DSAT equals (2a/w²)(1 + w/a), for positive overdrive w and threshold a. -/
theorem resistance_scale_below_velocity_saturation (w a : ℝ) (hw : 0 < w) (ha : 0 < a) (hne : w * (a + w - a - w / 2) ≠ 0) :
    (a + w) / (w * (a + w - a - w / 2)) = 2 * a / w ^ 2 * (1 + w / a) := by
  grind

/-- On the branch where V_m is the velocity-saturation voltage b, the model's expression for kR₀ = kV_DD/I_DSAT equals (1/b)/(1 − (a + b/2)/v), for positive v, a and b with v ≠ a + b/2. -/
theorem resistance_scale_in_velocity_saturation (v a b : ℝ) (hv : 0 < v) (ha : 0 < a) (hb : 0 < b) (hne : b * (v - a - b / 2) ≠ 0)
    (hne1 : 1 - (a + b / 2) / v ≠ 0) :
    v / (b * (v - a - b / 2)) = 1 / b / (1 - (a + b / 2) / v) := by
  field_simp
  ring

end SwitchingResistanceAndDischargeOfA
